import Mathlib

/-!
# Incoherent fluorescence of a laser-driven two-level atom: rate, line shape and dephasing

A closed two-level atom at rest is driven by a classical monochromatic laser (rotating-wave approximation, Markovian damping). G is the population decay rate Γ, Om the Rabi frequency Ω, De the laser detuning Δ, and g the dipole decay rate γ = Γ/2+γφ, with γφ the pure dephasing rate; eta is η = γφΓ/Ω². With N = Γ(γ²+Δ²)+Ω²γ, the steady state has upper-state population p = Ω²γ/(2N), called pmol when γφ = 0, and transverse Bloch components u = ΩΓΔ/N, v = ΩΓγ/N. The incoherent spectrum S counts photons per unit time and angular frequency at angular frequency offset x from the laser. Sres is S for Δ = 0, γφ = 0 and weak drive, Ω ≪ Γ. The steady state and the spectral formulas are taken as given; the theorems are algebraic identities among them.
-/

open Real

namespace IncoherentFluorescenceOfALaserDriven

/-- Without dephasing (γ = Γ/2), the steady upper-state population Ω²γ/(2N) equals Ω²/(Γ² + 4Δ² + 2Ω²). -/
theorem steady_population_without_dephasing (De G Om pmol : ℝ) (hG : 0 < G) (hOm : 0 < Om)
    (hne : G ^ 2 + 4 * De ^ 2 + 2 * Om ^ 2 ≠ 0)
    (hne1 : 2 * (G * ((G / 2) ^ 2 + De ^ 2) + Om ^ 2 * (G / 2)) ≠ 0)
    (epmol : pmol = Om ^ 2 / (G ^ 2 + 4 * De ^ 2 + 2 * Om ^ 2)) :
    Om ^ 2 * (G / 2) / (2 * (G * ((G / 2) ^ 2 + De ^ 2) + Om ^ 2 * (G / 2))) = pmol := by
  subst epmol
  field_simp
  ring

/-- Without dephasing, the incoherent emission rate Γ(p − (u² + v²)/4) equals 2Γp². -/
theorem incoherent_rate_without_dephasing_eq_two_gamma_population_sq (De G Om pmol : ℝ) (hG : 0 < G) (hOm : 0 < Om)
    (hne : G ^ 2 + 4 * De ^ 2 + 2 * Om ^ 2 ≠ 0)
    (hne1 : 2 * (G * ((G / 2) ^ 2 + De ^ 2) + Om ^ 2 * (G / 2)) ≠ 0)
    (hne2 : G * ((G / 2) ^ 2 + De ^ 2) + Om ^ 2 * (G / 2) ≠ 0)
    (epmol : pmol = Om ^ 2 / (G ^ 2 + 4 * De ^ 2 + 2 * Om ^ 2)) :
    G * (Om ^ 2 * (G / 2) / (2 * (G * ((G / 2) ^ 2 + De ^ 2) + Om ^ 2 * (G / 2))) - ((Om * G * De / (G * ((G / 2) ^ 2 + De ^ 2) + Om ^ 2 * (G / 2))) ^ 2 + (Om * G * (G / 2) / (G * ((G / 2) ^ 2 + De ^ 2) + Om ^ 2 * (G / 2))) ^ 2) / 4) = 2 * G * pmol ^ 2 := by
  subst epmol
  field_simp
  ring

/-- The weak-drive line without dephasing, Γ²Ω⁴/(2π(4Δ² + Γ²)[x⁴ + 2x²(Γ²/4 − Δ²) + (Γ²/4 + Δ²)²]), reduces at Δ = 0 to the squared Lorentzian Ω⁴/(2π(x² + Γ²/4)²). -/
theorem weak_drive_line_on_resonance_is_squared_lorentzian (x G Om Sres : ℝ) (hG : 0 < G) (hOm : 0 < Om) (hne : 2 * π * (x ^ 2 + G ^ 2 / 4) ^ 2 ≠ 0)
    (hne1 : 2 * π * (4 * 0 ^ 2 + G ^ 2) * (x ^ 4 + 2 * x ^ 2 * (G ^ 2 / 4 - 0 ^ 2) + (G ^ 2 / 4 + 0 ^ 2) ^ 2) ≠ 0)
    (eSres : Sres = Om ^ 4 / (2 * π * (x ^ 2 + G ^ 2 / 4) ^ 2)) :
    G ^ 2 * Om ^ 4 / (2 * π * (4 * 0 ^ 2 + G ^ 2) * (x ^ 4 + 2 * x ^ 2 * (G ^ 2 / 4 - 0 ^ 2) + (G ^ 2 / 4 + 0 ^ 2) ^ 2)) = Sres := by
  subst eSres
  grind

/-- The resonant weak-drive line without dephasing has the height 8Ω⁴/(πΓ⁴) at x = 0. -/
theorem resonant_weak_drive_height_without_dephasing (G Om : ℝ) (hG : 0 < G) (hOm : 0 < Om) (hne : 2 * π * (0 ^ 2 + G ^ 2 / 4) ^ 2 ≠ 0) :
    Om ^ 4 / (2 * π * (0 ^ 2 + G ^ 2 / 4) ^ 2) = 8 * Om ^ 4 / (π * G ^ 4) := by
  ring

/-- The two quadrature spectra on resonance and to order Ω², S₁ = Ω²/(4π(x² + γ²)) and S₂ = (1 − Γ/γ)S₁, have the sum (2 − Γ/γ)S₁. It equals the Lorentzian Ω²γφ/(2πγ(x² + γ²)), where γφ = γ − Γ/2. -/
theorem quadrature_spectra_sum_to_dephasing_lorentzian (x G Om g : ℝ) (hG : 0 < G) (hOm : 0 < Om) (hg : 0 < g)
    (hne : 4 * π * (x ^ 2 + g ^ 2) ≠ 0) (hne1 : 2 * π * g * (x ^ 2 + g ^ 2) ≠ 0) :
    (2 - G / g) * Om ^ 2 / (4 * π * (x ^ 2 + g ^ 2)) = Om ^ 2 * (g - G / 2) / (2 * π * g * (x ^ 2 + g ^ 2)) := by
  field_simp
  ring

/-- For weak drive and weak dephasing (Ω/Γ → 0 at fixed η, so that γφ ≪ Γ), the resonant line is taken as (8Ω⁴/(πΓ⁴))(1/ξ² + η/(2ξ)), with ξ = 1 + 4x²/Γ². At x = 0 this expression is 1 + η/2 times the height of the resonant weak-drive line without dephasing. -/
theorem weak_dephasing_multiplies_height_by_one_plus_half_eta (G Om eta : ℝ) (hG : 0 < G) (hOm : 0 < Om) (heta : 0 < eta)
    (hne : (1 + 4 * 0 ^ 2 / G ^ 2) ^ 2 ≠ 0) (hne1 : 2 * (1 + 4 * 0 ^ 2 / G ^ 2) ≠ 0)
    (hne2 : 2 * π * (0 ^ 2 + G ^ 2 / 4) ^ 2 ≠ 0) :
    8 * Om ^ 4 / (π * G ^ 4) * (1 / (1 + 4 * 0 ^ 2 / G ^ 2) ^ 2 + eta / (2 * (1 + 4 * 0 ^ 2 / G ^ 2))) = (1 + eta / 2) * (Om ^ 4 / (2 * π * (0 ^ 2 + G ^ 2 / 4) ^ 2)) := by
  ring

end IncoherentFluorescenceOfALaserDriven
